import Mathlib

/-!
# Unbonded margin of a die resting on an edge burr

A silicon die with a (001) face bonds to a rigid flat wafer, pivoting on a rigid burr along one edge. It is a linearly elastic plate (Kirchhoff, or Timoshenko with transverse shear) in plane strain, with small slopes, no normal stress across its thickness and no tangential contact forces. Forces, moments and stored energies are per unit edge length.

k11, k12, k44 are the cubic elastic constants, e1 and ez the strains along [110] and [001], and uden the elastic energy density. x is the distance from the burr along [110], a the open (unbonded) length, Hs the burr height, wprof the gap at x, ts the die thickness and Ds the bending stiffness. Ps is the burr force, equal to the bending moment's x-derivative in the open part. ls = √(Ds/S) is the shear length, where S is the shear stiffness.
-/

open Real

namespace UnbondedMarginOfADieResting

/-- With the cube-axis strain components ε₁₁ = ε₂₂ = ε₁₂ = e1/2 and ε₃₃ = ez, the energy density of a cubic crystal equals ((k11 + k12)/2 + k44)·e1²/2 + k12·e1·ez + k11·ez²/2. -/
theorem energy_density_for_strain_along_110 (k11 k12 k44 e1 ez uden : ℝ) (hk11 : 0 < k11) (hk12 : 0 < k12) (hk44 : 0 < k44)
    (he1 : 0 < e1)
    (euden : uden = k11 / 2 * (2 * (e1 / 2) ^ 2 + ez ^ 2) + k12 * ((e1 / 2) ^ 2 + 2 * (e1 / 2) * ez) + 2 * k44 * (e1 / 2) ^ 2) :
    uden = ((k11 + k12) / 2 + k44) * e1 ^ 2 / 2 + k12 * e1 * ez + k11 * ez ^ 2 / 2 := by
  subst euden
  ring

/-- At the thickness strain ez = −k12·e1/k11, the energy density equals E·e1²/2, with the plane-strain modulus E = (k11 + k12)/2 + k44 − k12²/k11. -/
theorem energy_density_with_plane_strain_modulus (k11 k12 k44 e1 : ℝ) (hk11 : 0 < k11) (hk12 : 0 < k12) (hk44 : 0 < k44) (he1 : 0 < e1) :
    k11 / 2 * (2 * (e1 / 2) ^ 2 + ((-k12) * e1 / k11) ^ 2) + k12 * ((e1 / 2) ^ 2 + 2 * (e1 / 2) * ((-k12) * e1 / k11)) + 2 * k44 * (e1 / 2) ^ 2 = ((k11 + k12) / 2 + k44 - k12 ^ 2 / k11) * e1 ^ 2 / 2 := by
  field_simp
  ring

/-- With ξ = x/a, the cubic gap profile Hs·(1 − 3ξ/2 + ξ³/2) of the Kirchhoff plate factors as (Hs/2)·(1 − ξ)²·(2 + ξ). -/
theorem gap_profile_factored_form (x a Hs wprof : ℝ) (hx : 0 < x) (ha : 0 < a) (hHs : 0 < Hs)
    (ewprof : wprof = Hs * (1 - 3 * x / (2 * a) + x ^ 3 / (2 * a ^ 3))) :
    wprof = Hs / 2 * (1 - x / a) ^ 2 * (2 + x / a) := by
  subst ewprof
  ring

/-- At x = 0 the cubic gap profile equals the burr height Hs. -/
theorem gap_at_burr_equals_burr_height (a Hs : ℝ) (ha : 0 < a) (hHs : 0 < Hs) :
    Hs * (1 - 3 * 0 / (2 * a) + 0 ^ 3 / (2 * a ^ 3)) = Hs := by
  ring

/-- The derivative of the Kirchhoff bending energy 3·Ds·Hs²/(2a³) with respect to the open length a is −9·Ds·Hs²/(2a⁴). -/
theorem bending_energy_derivative_in_open_length (a Hs Ds : ℝ) (ha : 0 < a) (hHs : 0 < Hs) (hDs : 0 < Ds) :
    deriv (fun a ↦ 3 * Ds * Hs ^ 2 / (2 * a ^ 3)) a = (-9) * Ds * Hs ^ 2 / (2 * a ^ 4) := by
  have hder : HasDerivAt (fun a ↦ 3 * Ds * Hs ^ 2 / (2 * a ^ 3)) _ a :=
    (hasDerivAt_const _ (3 * Ds * Hs ^ 2)).fun_div (((hasDerivAt_id' _).fun_pow 3).const_mul 2) (by positivity)
  rw [hder.deriv]
  field_simp
  ring

/-- The burr force on the Kirchhoff plate, taken as the derivative of the bending energy 3·Ds·Hs²/(2a³) with respect to Hs at fixed a, is 3·Ds·Hs/a³. -/
theorem burr_force_from_bending_energy (a Hs Ds : ℝ) (ha : 0 < a) (hHs : 0 < Hs) (hDs : 0 < Ds) :
    deriv (fun Hs ↦ 3 * Ds * Hs ^ 2 / (2 * a ^ 3)) Hs = 3 * Ds * Hs / a ^ 3 := by
  have hder : HasDerivAt (fun Hs ↦ 3 * Ds * Hs ^ 2 / (2 * a ^ 3)) _ Hs :=
    (((hasDerivAt_id' _).fun_pow 2).const_mul (3 * Ds)).div_const (2 * a ^ 3)
  rw [hder.deriv]
  ring

/-- The shear energy per unit area 3·Ps²/(5·k44·ts) equals Ps²/(2S) with the shear stiffness S = 5·k44·ts/6. -/
theorem shear_energy_in_terms_of_shear_stiffness (ts Ps k44 : ℝ) (hts : 0 < ts) (hPs : 0 < Ps) (hk44 : 0 < k44) :
    3 * Ps ^ 2 / (5 * k44 * ts) = Ps ^ 2 / (2 * (5 * k44 * ts / 6)) := by
  ring

/-- For the cross-section rotation θ(x) = Ps·(x² − a²)/(2·Ds) − Ps·a·ls/Ds in the open part of the Timoshenko plate, the bending moment Ds·dθ/dx equals Ps·x. -/
theorem open_part_rotation_gives_linear_moment (x a Ds ls Ps : ℝ) (hx : 0 < x) (ha : 0 < a) (hDs : 0 < Ds) (hls : 0 < ls) (hPs : 0 < Ps) :
    Ds * deriv (fun x ↦ Ps * (x ^ 2 - a ^ 2) / (2 * Ds) - Ps * a * ls / Ds) x = Ps * x := by
  have hder : HasDerivAt (fun x ↦ Ps * (x ^ 2 - a ^ 2) / (2 * Ds) - Ps * a * ls / Ds) _ x :=
    (((((hasDerivAt_id' _).fun_pow 2).sub_const (a ^ 2)).const_mul Ps).div_const (2 * Ds)).sub_const (Ps * a * ls / Ds)
  rw [hder.deriv]
  field_simp
  ring

/-- The cross-section rotation Ps·(x² − a²)/(2·Ds) − Ps·a·ls/Ds of the open part and the rotation −(Ps·a·ls/Ds)·exp(−(x − a)/ls) of the bonded part agree at the bond front x = a. -/
theorem rotations_match_at_bond_front (a Ds ls Ps : ℝ) (ha : 0 < a) (hDs : 0 < Ds) (hls : 0 < ls) (hPs : 0 < Ps) :
    Ps * (a ^ 2 - a ^ 2) / (2 * Ds) - Ps * a * ls / Ds = (-Ps) * a * ls / Ds * exp ((-(a - a)) / ls) := by
  simp
  ring

/-- For the Timoshenko plate's stored energy U = 3·Ds·Hs²/(2·((a + ls)³ − ls³)), the energy release rate −dU/da is 9·Ds·Hs²·(a + ls)²/(2·((a + ls)³ − ls³)²). -/
theorem energy_release_rate_with_shear (a Hs Ds ls : ℝ) (ha : 0 < a) (hHs : 0 < Hs) (hDs : 0 < Ds) (hls : 0 < ls)
    (hne : 2 * ((a + ls) ^ 3 - ls ^ 3) ≠ 0) (hne1 : 2 * ((a + ls) ^ 3 - ls ^ 3) ^ 2 ≠ 0) :
    -deriv (fun a ↦ 3 * Ds * Hs ^ 2 / (2 * ((a + ls) ^ 3 - ls ^ 3))) a = 9 * Ds * Hs ^ 2 * (a + ls) ^ 2 / (2 * ((a + ls) ^ 3 - ls ^ 3) ^ 2) := by
  have hder : HasDerivAt (fun a ↦ 3 * Ds * Hs ^ 2 / (2 * ((a + ls) ^ 3 - ls ^ 3))) _ a :=
    (hasDerivAt_const _ (3 * Ds * Hs ^ 2)).fun_div (((((hasDerivAt_id' _).add_const ls).fun_pow 3).sub_const (ls ^ 3)).const_mul 2) hne
  rw [hder.deriv]
  field_simp
  ring

/-- The expression (a + ls)² − ls³/(a + ls) from the bond-front energy balance with shear exceeds a² by a·ls·(2a + 3·ls)/(a + ls). -/
theorem shear_balance_excess_over_squared_open_length (a ls : ℝ) (ha : 0 < a) (hls : 0 < ls) :
    (a + ls) ^ 2 - ls ^ 3 / (a + ls) - a ^ 2 = a * ls * (2 * a + 3 * ls) / (a + ls) := by
  field_simp
  ring

end UnbondedMarginOfADieResting
